import Mathlib

/-!
# Line strengths in a doublet multiplet from the Burger–Dorgelo–Ornstein sum rule

Consider the electric dipole lines between two doublet terms (S = 1/2) in LS coupling. Lq is the orbital quantum number L ≥ 1 of the lower term, treated in the theorems as a positive real number; the upper term has L + 1. Three lines (lower J, upper J′) are allowed: (L + 1/2, L + 3/2), (L + 1/2, L + 1/2) and (L − 1/2, L + 1/2). They carry fractions x₁, x₂ and x₃ of the total strength. The sum rule is taken as a premise: the fractions of all lines sharing a level add up to that level's statistical weight divided by the number of states in its term. For the upper levels this gives x₁ = (L + 2)/(2L + 3) and x₂ + x₃ = (L + 1)/(2L + 3); for the lower levels, x₁ + x₂ = (L + 1)/(2L + 1) and x₃ = L/(2L + 1).
-/

open Real

namespace LineStrengthsInADoubletMultiplet

/-- Subtracting x₁ = (L + 2)/(2L + 3) from the sum x₁ + x₂ = (L + 1)/(2L + 1) for the lower level J = L + 1/2 leaves x₂ = 1/[(2L + 1)(2L + 3)]. -/
theorem middle_line_fraction_by_subtraction (Lq : ℝ) (hLq : 0 < Lq) :
    (Lq + 1) / (2 * Lq + 1) - (Lq + 2) / (2 * Lq + 3) = 1 / ((2 * Lq + 1) * (2 * Lq + 3)) := by
  field_simp
  ring

/-- The fractions x₂ = 1/[(2L + 1)(2L + 3)] and x₃ = L/(2L + 1) add up to (L + 1)/(2L + 3), the value the sum rule requires for the upper level J′ = L + 1/2. -/
theorem fractions_satisfy_remaining_upper_level_sum (Lq : ℝ) (hLq : 0 < Lq) :
    1 / ((2 * Lq + 1) * (2 * Lq + 3)) + Lq / (2 * Lq + 1) = (Lq + 1) / (2 * Lq + 3) := by
  field_simp
  ring

end LineStrengthsInADoubletMultiplet
